import Mathlib

/-!
# Reactive heat capacity of an equilibrium gas–solid mixture

A closed mixture of an ideal gas and pure solids stays in chemical equilibrium while it is heated at constant pressure. Part of the heat drives the reactions; this part, per kelvin, is the reactive heat capacity.

For three gas species, n1, n2, n3 are the amounts and d1, d2, d3 their changes when the reactions advance; nsum and dsum are the sums over the gas. The second derivative of the Gibbs energy G along this change, at fixed temperature T and pressure, is RT·(d1²/n1 + d2²/n2 + d3²/n3 − dsum²/nsum).

For two independent reactions with extents ξ₁ and ξ₂, w11, w12, w22 are the second derivatives ∂²G/∂ξᵣ∂ξₛ at fixed T and pressure, multiplied by n₀/(RT), where n₀ is a fixed reference amount. z1 and z2 are the reaction enthalpies ∂H/∂ξᵣ divided by RT.
-/

open Real

namespace ReactiveHeatCapacityOfAnEquilibrium

/-- For three gas species with positive changes in amount, the second derivative of G along the change, divided by RT, is a sum of squares weighted by the amounts. Each square contains the difference between the relative change of one species and that of the whole gas. -/
theorem gibbs_curvature_eq_weighted_sum_of_squares (d1 d2 d3 n1 n2 n3 dsum nsum : ℝ) (hd1 : 0 < d1) (hd2 : 0 < d2) (hd3 : 0 < d3)
    (hn1 : 0 < n1) (hn2 : 0 < n2) (hn3 : 0 < n3) (edsum : dsum = d1 + d2 + d3)
    (ensum : nsum = n1 + n2 + n3) :
    d1 ^ 2 / n1 + d2 ^ 2 / n2 + d3 ^ 2 / n3 - dsum ^ 2 / nsum = n1 * (d1 / n1 - dsum / nsum) ^ 2 + n2 * (d2 / n2 - dsum / nsum) ^ 2 + n3 * (d3 / n3 - dsum / nsum) ^ 2 := by
  subst ensum edsum
  field_simp
  ring

/-- For two reactions with positive enthalpies and positive w12, the reactive heat capacity divided by n₀R is the value with reaction 2 frozen at the same composition, z1²/w11, plus the change on releasing reaction 2. -/
theorem reactive_heat_capacity_eq_single_reaction_add_release (w11 w12 w22 z1 z2 : ℝ) (hw11 : 0 < w11) (hw12 : 0 < w12) (hw22 : 0 < w22) (hz1 : 0 < z1)
    (hz2 : 0 < z2) (hne : w11 * w22 - w12 ^ 2 ≠ 0) (hne1 : w22 - w12 ^ 2 / w11 ≠ 0) :
    (z1 * (w22 * z1 - w12 * z2) + z2 * (w11 * z2 - w12 * z1)) / (w11 * w22 - w12 ^ 2) = z1 ^ 2 / w11 + (z2 - w12 * z1 / w11) ^ 2 / (w22 - w12 ^ 2 / w11) := by
  grind

end ReactiveHeatCapacityOfAnEquilibrium
